import Mathlib

/-!
# Two identities for the high-temperature expansion of a Heisenberg magnet

N spins S on a Bravais lattice interact through H₀ = −Σ_{i<j} J_ij S_i·S_j, with zₙ neighbours at coupling Jₙ in shell n. Put X = S(S+1), A₁ = Σ zₙJₙ and A₂ = Σ zₙJₙ². At high temperature T, the zero-field heat capacity and susceptibility expand as C_mag/(Nk) = Λ₂/T² + … and C/χ = T − θ + b/T + …, with Boltzmann's constant k, Curie constant C and Curie–Weiss constant θ. The coefficients, taken as given here, are kθ = XA₁/3, k²Λ₂ = (X²/6)A₂ and k²b = (X²/9 + X/12)A₂. The theorems prove two algebraic steps that connect them. In the first, Xv is X. In the second, two shells are coupled: u and v are the couplings J₁ and J₂, and za and zb are the neighbour numbers z₁ and z₂.
-/

open Real

namespace TwoIdentitiesForTheHighTemperature

/-- For X > 0, the factor X²/9 + X/12 that multiplies A₂ in k²b equals (4X + 3)/(6X) times the factor X²/6 that multiplies A₂ in k²Λ₂. -/
theorem curie_weiss_correction_factor_in_terms_of_heat_capacity_factor (Xv : ℝ) (hXv : 0 < Xv) :
    Xv ^ 2 / 9 + Xv / 12 = (4 * Xv + 3) / (6 * Xv) * Xv ^ 2 / 6 := by
  field_simp
  ring

/-- For two shells with positive neighbour numbers z₁ and z₂, the lattice sums A₁ = z₁J₁ + z₂J₂ and A₂ = z₁J₁² + z₂J₂² satisfy (z₁ + z₂)A₂ − A₁² = z₁z₂(J₁ − J₂)². -/
theorem two_shell_lattice_sums_give_squared_coupling_difference (u v za zb : ℝ) (hza : 0 < za) (hzb : 0 < zb) :
    (za + zb) * (za * u ^ 2 + zb * v ^ 2) - (za * u + zb * v) ^ 2 = za * zb * (u - v) ^ 2 := by
  ring

end TwoIdentitiesForTheHighTemperature
